import Mathlib

/-!
# Noise-induced read flips of an SRAM cell: steps to the three-halves barrier law

Near its static read limit, a read-accessed SRAM cell is modelled by one slow voltage coordinate x with ẋ = m − a·x² + η(t), where m, a > 0 and η is Gaussian white noise with correlation 2D·δ(t − t′). The drift is −U′(x) with potential U(x) = −m·x + a·x³/3. The stored state is the minimum x_s = √(m/a), a flip is the passage of x to −∞, and B is the barrier U(−x_s) − U(x_s) divided by D.

In the first theorem, y is a value of x and s a positive displacement from it. The mean passage time contains an integral over s with exponent (m·s − a·s³/12)/D; in the second theorem, v = s/(2x_s).

In the third theorem, s is instead the static read margin and a the constant in B = a·s^(3/2). The high-barrier flip rate is then proportional to √s·exp(−a·s^(3/2)).
-/

open Real

namespace NoiseInducedReadFlipsOfAn

/-- The potential difference U(y + s) − U(y) equals −m·s + a·s·(y + s/2)² + a·s³/12, so that y enters only through a square. -/
theorem potential_difference_complete_square (a m s y : ℝ) (ha : 0 < a) (hm : 0 < m) (hs : 0 < s) :
    (-m) * (y + s) + a * (y + s) ^ 3 / 3 - ((-m) * y + a * y ^ 3 / 3) = (-m) * s + a * s * (y + s / 2) ^ 2 + a * s ^ 3 / 12 := by
  ring

/-- The exponent of the passage-time integral divided by B, (3v − v³)/2, equals 1 − (v − 1)²(v + 2)/2. -/
theorem scaled_exponent_factored_about_one (v : ℝ) (hv : 0 < v) :
    (3 * v - v ^ 3) / 2 = 1 - (v - 1) ^ 2 * (v + 2) / 2 := by
  ring

/-- For the high-barrier rate formula, the derivative of the logarithm of the flip rate with respect to the logarithm of the static read margin is 1/2 − 3B/2, with B = a·s^(3/2). -/
theorem log_flip_rate_slope_in_log_margin (a s : ℝ) (ha : 0 < a) (hs : 0 < s) :
    s * deriv (fun s ↦ log s / 2 - a * (√s) ^ 3) s = 1 / 2 - 3 * a * (√s) ^ 3 / 2 := by
  have hder : HasDerivAt (fun s ↦ log s / 2 - a * (√s) ^ 3) _ s :=
    (((hasDerivAt_id' _).log (by positivity)).div_const 2).fun_sub ((((hasDerivAt_id' _).sqrt (by positivity)).fun_pow 3).const_mul a)
  rw [hder.deriv]
  grind

end NoiseInducedReadFlipsOfAn
